import Mathlib

/-!
# Conformal motions and critical correlations: parameter count, flows and local exponent

Conformal motions of flat d-dimensional space change lengths by a direction-independent local factor. For d>2 they comprise translations, rotations, a dilation and special conformal motions. For d=2, z is the complex coordinate (here taken real) and tau the flow parameter of the field −z³.

The special conformal map with vector b=(b1,b2,b3) sends x to (y−b)/|y−b|², where y=x/|x|²=(y1,y2,y3). Its local length factor is Ω=1/(1−2uq+u²), with u=|b||x| and q the cosine of the angle between b and x. Further, bb=|b|², by'=b·y, and s rescales y to sy, so s→0 sends x to infinity.

In a three-dimensional Gaussian mean-field fluid above its critical temperature, with the microscopic length neglected, density correlations at separation r are proportional to exp(−r/xs)/r, where xs is the correlation length.
-/

open Real

namespace ConformalMotionsAndCriticalCorrelationsParameter

/-- The counts d for translations, d(d−1)/2 for rotations, 1 for the dilation and d for special conformal motions add up to (d+1)(d+2)/2. -/
theorem conformal_parameter_counts_sum (d : ℝ) (hd : 0 < d) :
    d + d * (d - 1) / 2 + 1 + d = (d + 1) * (d + 2) / 2 := by
  ring

/-- For positive real z and tau, the point z/√(1+2·tau·z²) obeys the flow equation of the field −z³: its derivative with respect to tau is minus its cube. -/
theorem cubic_field_flow_equation (z tau : ℝ) (hz : 0 < z) (htau : 0 < tau) :
    deriv (fun tau ↦ z / √(1 + 2 * tau * z ^ 2)) tau = -(z / √(1 + 2 * tau * z ^ 2)) ^ 3 := by
  have hder : HasDerivAt (fun tau ↦ z / √(1 + 2 * tau * z ^ 2)) _ tau :=
    (hasDerivAt_const _ z).fun_div (((((hasDerivAt_id' _).const_mul 2).mul_const (z ^ 2)).const_add 1).sqrt (by positivity)) (by positivity)
  rw [hder.deriv]
  ring

/-- For a positive cosine q, the derivative of the length factor Ω with respect to u = |b||x| equals 2q at u = 0. -/
theorem special_conformal_length_factor_slope_at_zero (q : ℝ) (hq : 0 < q) (hne : 1 - 2 * 0 * q + 0 ^ 2 ≠ 0) :
    deriv (fun u ↦ 1 / (1 - 2 * u * q + u ^ 2)) 0 = 2 * q := by
  have hder : HasDerivAt (fun u ↦ 1 / (1 - 2 * u * q + u ^ 2)) _ 0 :=
    (hasDerivAt_const _ 1).fun_div (((((hasDerivAt_id' _).const_mul 2).mul_const q).const_sub 1).fun_add ((hasDerivAt_id' _).fun_pow 2)) (by positivity)
  rw [hder.deriv]
  ring

/-- For nonzero b, the first component of the image point (sy−b)/|sy−b|² has derivative (y1 − 2·b1·(b·y)/|b|²)/|b|² with respect to s at s = 0, which corresponds to x at infinity. -/
theorem special_conformal_far_field_first_order_coefficient (y1 y2 y3 b1 b2 b3 bb by' : ℝ)
    (hne : (0 * y1 - b1) ^ 2 + (0 * y2 - b2) ^ 2 + (0 * y3 - b3) ^ 2 ≠ 0) (hne1 : bb ≠ 0)
    (ebb : bb = b1 ^ 2 + b2 ^ 2 + b3 ^ 2) (eby' : by' = b1 * y1 + b2 * y2 + b3 * y3) :
    deriv (fun s ↦ (s * y1 - b1) / ((s * y1 - b1) ^ 2 + (s * y2 - b2) ^ 2 + (s * y3 - b3) ^ 2)) 0 = (y1 - 2 * b1 * by' / bb) / bb := by
  subst eby' ebb
  have hder : HasDerivAt (fun s ↦ (s * y1 - b1) / ((s * y1 - b1) ^ 2 + (s * y2 - b2) ^ 2 + (s * y3 - b3) ^ 2)) _ 0 :=
    (((hasDerivAt_id' _).mul_const y1).sub_const b1).fun_div ((((((hasDerivAt_id' _).mul_const y1).sub_const b1).fun_pow 2).fun_add ((((hasDerivAt_id' _).mul_const y2).sub_const b2).fun_pow 2)).fun_add ((((hasDerivAt_id' _).mul_const y3).sub_const b3).fun_pow 2)) (by positivity)
  rw [hder.deriv]
  grind

/-- For positive separation r and correlation length xs, the correlation G = exp(−r/xs)/r has local exponent −r·d(ln G)/dr = 1 + r/xs. -/
theorem local_correlation_exponent_at_finite_correlation_length (r xs : ℝ) (hr : 0 < r) (hxs : 0 < xs) :
    (-r) * deriv (fun r ↦ log (exp ((-r) / xs) / r)) r = 1 + r / xs := by
  have hder : HasDerivAt (fun r ↦ log (exp ((-r) / xs) / r)) _ r :=
    (((hasDerivAt_id' _).fun_neg.div_const xs).exp.fun_div (hasDerivAt_id' _) (by positivity)).log (by positivity)
  rw [hder.deriv]
  field_simp
  ring

end ConformalMotionsAndCriticalCorrelationsParameter
